import Mathlib

/-!
# Dopant loss from a polysilicon gate through its oxide

A doped polysilicon gate of thickness Ls loses dopant through an oxide of thickness ds during an anneal. The gate is well mixed and closed on top; no dopant is created or trapped. The oxide is quasi-steady and Fickian, with constant diffusion coefficient Ds, and the substrate is a perfect sink. The constant segregation coefficient Ks is the ratio of oxide-side to gate-side concentration at their interface. These premises give a linear concentration profile in the oxide and the gate balance Ls·dC/dt = −h·C, where C is the gate concentration and h = Ks·Ds/ds.

The variable x is the depth into the oxide from the gate, ts is the anneal time, and flux is positive toward the substrate. Cs is the present gate concentration in the flux theorem and the initial gate concentration in the balance theorem. All variables are taken positive.
-/

open Real

namespace DopantLossFromAPolysiliconGate

/-- For the linear oxide profile Ks·Cs·(1 − x/ds), the Fickian flux, −Ds times the derivative of the profile with respect to x, equals Ks·Ds·Cs/ds, independent of x. -/
theorem fick_flux_of_linear_oxide_profile (x ds Ks Ds Cs : ℝ) (hx : 0 < x) (hds : 0 < ds) (hKs : 0 < Ks) (hDs : 0 < Ds)
    (hCs : 0 < Cs) :
    (-Ds) * deriv (fun x ↦ Ks * Cs * (1 - x / ds)) x = Ks * Ds * Cs / ds := by
  have hder : HasDerivAt (fun x ↦ Ks * Cs * (1 - x / ds)) _ x :=
    (((hasDerivAt_id' _).div_const ds).const_sub 1).const_mul (Ks * Cs)
  rw [hder.deriv]
  ring

/-- The gate concentration C = Cs·exp(−ts·Ks·Ds/(Ls·ds)) satisfies the dose balance of the gate: Ls times its derivative with respect to ts equals −(Ks·Ds/ds)·C. -/
theorem exponential_decay_satisfies_gate_dose_balance (ts Ls ds Ks Ds Cs : ℝ) (hts : 0 < ts) (hLs : 0 < Ls) (hds : 0 < ds) (hKs : 0 < Ks)
    (hDs : 0 < Ds) (hCs : 0 < Cs) :
    Ls * deriv (fun ts ↦ Cs * exp ((-ts) * Ks * Ds / (Ls * ds))) ts = (-(Ks * Ds / ds)) * Cs * exp ((-ts) * Ks * Ds / (Ls * ds)) := by
  have hder : HasDerivAt (fun ts ↦ Cs * exp ((-ts) * Ks * Ds / (Ls * ds))) _ ts :=
    ((((hasDerivAt_id' _).fun_neg.mul_const Ks).mul_const Ds).div_const (Ls * ds)).exp.const_mul Cs
  rw [hder.deriv]
  field_simp

end DopantLossFromAPolysiliconGate
